import Mathlib

/-!
# TMGa leakage through a hydrogen purge curtain with collection beyond the slot

A substrate moving at speed U leaves a trimethylgallium (TMGa) zone at x = 0 through a thin gap. Hydrogen enters at x = Ls and flows back with pressure-driven mean speed u, giving the net opposing speed vs = u − U/2. The flow is steady and laminar; TMGa is dilute, does not react in the curtain, and has uniform diffusivity Ds.

In the thin-gap limit the height-averaged concentration is taken as
C(x) = −Js/vs + (Cz + Js/vs)·exp(−vs·x/Ds),
where Cz is the concentration at x = 0 and Cs is C at position xs. The region beyond the slot removes TMGa at the rate Ks·C(Ls) per unit cross-section, Ks being a speed. With th = exp(−vs·Ls/Ds), the leak is given as
Js = Ks·Cz·th/(1 + Ks·(1 − th)/vs).
The quantities Ds, vs, Ls, Ks, Cz and xs are positive.
-/

open Real

namespace TmgaLeakageThroughAHydrogenPurge

/-- At every position xs > 0, the convective plus diffusive flux of the given concentration profile, −vs·C − Ds·dC/dx, equals the leak Js. -/
theorem net_flux_of_profile_equals_leak (xs Ds vs Ls Ks Cz th Js Cs : ℝ) (hxs : 0 < xs) (hDs : 0 < Ds) (hvs : 0 < vs)
    (hLs : 0 < Ls) (hKs : 0 < Ks) (hCz : 0 < Cz) (hne : 1 + Ks * (1 - th) / vs ≠ 0)
    (hne1 : 1 + Ks * (1 - exp ((-vs) * Ls / Ds)) / vs ≠ 0) (eth : th = exp ((-vs) * Ls / Ds))
    (eJs : Js = Ks * Cz * th / (1 + Ks * (1 - th) / vs))
    (eCs : Cs = (-Js) / vs + (Cz + Js / vs) * exp ((-vs) * xs / Ds)) :
    (-vs) * Cs - Ds * deriv (fun xs ↦ (-(Ks * Cz * exp ((-vs) * Ls / Ds) / (1 + Ks * (1 - exp ((-vs) * Ls / Ds)) / vs))) / vs + (Cz + Ks * Cz * exp ((-vs) * Ls / Ds) / (1 + Ks * (1 - exp ((-vs) * Ls / Ds)) / vs) / vs) * exp ((-vs) * xs / Ds)) xs = Js := by
  subst eCs eJs eth
  have hder : HasDerivAt (fun xs ↦ (-(Ks * Cz * exp ((-vs) * Ls / Ds) / (1 + Ks * (1 - exp ((-vs) * Ls / Ds)) / vs))) / vs + (Cz + Ks * Cz * exp ((-vs) * Ls / Ds) / (1 + Ks * (1 - exp ((-vs) * Ls / Ds)) / vs) / vs) * exp ((-vs) * xs / Ds)) _ xs :=
    ((((hasDerivAt_id' _).const_mul (-vs)).div_const Ds).exp.const_mul (Cz + Ks * Cz * exp ((-vs) * Ls / Ds) / (1 + Ks * (1 - exp ((-vs) * Ls / Ds)) / vs) / vs)).const_add ((-(Ks * Cz * exp ((-vs) * Ls / Ds) / (1 + Ks * (1 - exp ((-vs) * Ls / Ds)) / vs))) / vs)
  rw [hder.deriv]
  field_simp
  ring

/-- With the given leak Js, the concentration profile satisfies the collection condition at the slot: Ks·C(Ls) = Js. -/
theorem profile_satisfies_collection_condition_at_slot (Ds vs Ls Ks Cz th Js : ℝ) (hDs : 0 < Ds) (hvs : 0 < vs) (hLs : 0 < Ls) (hKs : 0 < Ks)
    (hCz : 0 < Cz) (hne : 1 + Ks * (1 - th) / vs ≠ 0)
    (hne1 : 1 + Ks * (1 - exp ((-vs) * Ls / Ds)) / vs ≠ 0) (eth : th = exp ((-vs) * Ls / Ds))
    (eJs : Js = Ks * Cz * th / (1 + Ks * (1 - th) / vs)) :
    Ks * ((-(Ks * Cz * exp ((-vs) * Ls / Ds) / (1 + Ks * (1 - exp ((-vs) * Ls / Ds)) / vs))) / vs + (Cz + Ks * Cz * exp ((-vs) * Ls / Ds) / (1 + Ks * (1 - exp ((-vs) * Ls / Ds)) / vs) / vs) * exp ((-vs) * Ls / Ds)) = Js := by
  subst eJs eth
  grind

end TmgaLeakageThroughAHydrogenPurge
